import Mathlib

/-!
# Proper orthogonal decomposition of a water-cooled plate: projection error and water temperature

Temperature fields of a water-cooled plate, one per flow rate, are projected onto a two-dimensional subspace. Their correlation matrix is taken to have four positive eigenvalues la1, la2, la3, la4, in decreasing order. The numbers a1, a2, a3, a4 are the squared norms of the projections of the corresponding orthonormal modes. The summed squared projection error is E = Σₖ laₖ(1 − aₖ).

The plate is divided into cells along the flow, and temperatures are rises above the water inlet temperature. Tc is one cell's uniform temperature rise, win the water's rise on entering that cell, and x the distance from the cell's entrance. The water's rise w is assumed to obey dw/dx = nu·(Tc − w). Here nu = hb/(fc) is an inverse length, with heat transfer coefficient h, plate width b, mass flow rate f and water specific heat c.
-/

open Real

namespace ProperOrthogonalDecompositionOfAWater

/-- For four modes with positive laₖ and aₖ, the error E minus the discarded eigenvalues la3 + la4 equals the sum of (laₖ − la2)(1 − aₖ) over k = 1, 2, plus the sum of (la2 − laₖ)aₖ over k = 3, 4, plus la2·(2 − a1 − a2 − a3 − a4). -/
theorem error_minus_discarded_eigenvalues_decomposition (la1 la2 la3 la4 a1 a2 a3 a4 : ℝ) (hla1 : 0 < la1) (hla2 : 0 < la2) (hla3 : 0 < la3)
    (hla4 : 0 < la4) (ha1 : 0 < a1) (ha2 : 0 < a2) (ha3 : 0 < a3) (ha4 : 0 < a4) :
    la1 * (1 - a1) + la2 * (1 - a2) + la3 * (1 - a3) + la4 * (1 - a4) - (la3 + la4) = (la1 - la2) * (1 - a1) + (la2 - la2) * (1 - a2) + (la2 - la3) * a3 + (la2 - la4) * a4 + la2 * (2 - a1 - a2 - a3 - a4) := by
  ring

/-- For positive nu, Tc and win, the water temperature rise w(x) = win + (1 − exp(−nu·x))(Tc − win) along a cell satisfies dw/dx = nu·(Tc − w). -/
theorem exponential_water_profile_solves_heating_equation (x nu Tc win : ℝ) (hnu : 0 < nu) (hTc : 0 < Tc) (hwin : 0 < win) :
    deriv (fun x ↦ win + (1 - exp ((-nu) * x)) * (Tc - win)) x = nu * (Tc - (win + (1 - exp ((-nu) * x)) * (Tc - win))) := by
  have hder : HasDerivAt (fun x ↦ win + (1 - exp ((-nu) * x)) * (Tc - win)) _ x :=
    ((((hasDerivAt_id' _).const_mul (-nu)).exp.const_sub 1).mul_const (Tc - win)).const_add win
  rw [hder.deriv]
  ring

end ProperOrthogonalDecompositionOfAWater
